import Mathlib

/-!
# Edge shift and roughness under a columnar etch mask

Vertical ions etch a dielectric through a rough mask that does not erode. The mask is cut into N horizontal layers, and the layer reaching furthest into the trench sets the etched edge. Each layer's sidewall displacement is Gaussian with mean zero and variance s². It is the sum of a column part shared by all layers, with variance r·s², and a part of its own, with variance (1 − r)·s². All parts are independent, so r is the correlation coefficient between any two different layers.

In the first theorem, a is the mean outward shift of the edge for independent layers (r = 0), and the mean shift at correlation r is a·√(1 − r). In the second, a is the variance of the edge for independent layers divided by s², and the edge variance at correlation r, also divided by s², is r + (1 − r)·a.
-/

open Real

namespace EdgeShiftAndRoughnessUnderA

/-- The derivative of the mean outward edge shift with respect to the layer correlation r, taken at r = 0, is minus half the shift for independent layers. -/
theorem deriv_mean_shift_at_zero_correlation (a : ℝ) (ha : 0 < a) :
    deriv (fun r ↦ a * √(1 - r)) 0 = (-a) / 2 := by
  have hder : HasDerivAt (fun r ↦ a * √(1 - r)) _ 0 :=
    (((hasDerivAt_id' _).const_sub 1).sqrt (by positivity)).const_mul a
  rw [hder.deriv]
  ring

/-- In units of s², the variance of one mask layer minus the variance of the etched edge equals 1 − r times the same difference for independent layers, 1 − a. -/
theorem layer_variance_sub_edge_variance (r a : ℝ) (hr : 0 < r) (ha : 0 < a) :
    1 - (r + (1 - r) * a) = (1 - r) * (1 - a) := by
  ring

end EdgeShiftAndRoughnessUnderA
